import Mathlib

/-!
# Hyperfine coupling of a nuclear spin to an electron spin 1/2: two identities for the 2 × 2 block of I·J

A nuclear spin I is coupled to an electron spin J = 1/2 by the isotropic hyperfine interaction H = A I·J, with angular momenta in units of ħ. Let M be the value of Iz + Jz. For |M| ≤ I − 1/2, the operator I·J joins the states |M − 1/2, ↑⟩ and |M + 1/2, ↓⟩, where the first label is the value of Iz and the arrow is the electron spin. This 2 × 2 block has diagonal elements (M − 1/2)/2 and −(M + 1/2)/2, off-diagonal element √((I + 1/2)² − M²)/2, and eigenvalues I/2 and −(I + 1)/2. The theorems are algebraic identities between these expressions. In them, x is the nuclear spin quantum number I and mq is the total projection M. Both are taken as positive real numbers.
-/

open Real

namespace HyperfineCouplingOfANuclearSpin

/-- For positive I and M, the expression I(I + 1) − (M − 1/2)(M + 1/2), the squared nuclear ladder factor between Iz = M − 1/2 and Iz = M + 1/2, equals (I + 1/2)² − M². This is the quantity under the root in the off-diagonal element of I·J. -/
theorem ladder_factor_squared_eq_difference_of_squares (x mq : ℝ) (hx : 0 < x) (hmq : 0 < mq) :
    x * (x + 1) - (mq - 1 / 2) * (mq + 1 / 2) = (x + 1 / 2) ^ 2 - mq ^ 2 := by
  ring

/-- For positive I and M, the diagonal elements (M − 1/2)/2 and −(M + 1/2)/2 of the block have the same sum as the two values I/2 and −(I + 1)/2. -/
theorem sum_of_diagonal_elements_eq_sum_of_eigenvalues (x mq : ℝ) (hx : 0 < x) (hmq : 0 < mq) :
    (mq - 1 / 2) / 2 - (mq + 1 / 2) / 2 = x / 2 - (x + 1) / 2 := by
  ring

end HyperfineCouplingOfANuclearSpin
